import Mathlib

/-!
# Lattice field and nuclear field gradient for a thermally populated 4f shell

A Tm³⁺ ion sits in a lattice potential V obeying Laplace's equation. In the principal axes of Vᵢⱼ = ∂ᵢ∂ⱼV, x, y, z are an electron's coordinates relative to the nucleus, its charge is −e, v = eV_zz, and eta = (V_xx − V_yy)/V_zz. Thus eV_xx = −v(1 − eta)/2 and eV_yy = −v(1 + eta)/2.

The total gradient W_zz at the nucleus includes the thermally averaged 4f contribution. Its ratio to the lattice term is ρ = W_zz/((1 − γ∞)V_zz), with γ∞ the Sternheimer factor. For an axial, purely rank-2 crystal field with splittings small compared with k_BT, the second-order form ρ(T) = 1 − Θ/T + ΘT*/T² is taken as given. Here th is Θ, the temperature scale of the first correction, ts is T*, proportional to the crystal-field strength, and t1, t2 are two measurement temperatures T₁, T₂.
-/

open Real

namespace LatticeFieldAndNuclearFieldGradient

/-- For positive x, y, z, v and eta, the quadratic part of the electron's energy, −(e/2)(V_xx x² + V_yy y² + V_zz z²), equals A₂⁰(3z² − r²) + A₂²(x² − y²), where r² = x² + y² + z² and the coefficients are A₂⁰ = −v/4 and A₂² = eta·A₂⁰. -/
theorem quadratic_energy_in_crystal_field_form (x y z v eta : ℝ) (hx : 0 < x) (hy : 0 < y) (hz : 0 < z) (hv : 0 < v) (heta : 0 < eta) :
    (-(1 / 2)) * ((-v) * (1 - eta) / 2 * x ^ 2 - v * (1 + eta) / 2 * y ^ 2 + v * z ^ 2) = (-v) / 4 * (3 * z ^ 2 - (x ^ 2 + y ^ 2 + z ^ 2)) + eta * ((-v) / 4) * (x ^ 2 - y ^ 2) := by
  ring

/-- For ρ(T) = 1 − Θ/T + ΘT*/T² with positive Θ and T*, and two distinct positive temperatures, the combination (T₂ρ(T₂) − T₁ρ(T₁))/(T₂ − T₁) equals 1 − ΘT*/(T₁T₂). The first-order term Θ/T cancels. -/
theorem two_temperature_combination_cancels_first_correction (th ts t1 t2 : ℝ) (hth : 0 < th) (hts : 0 < ts) (ht1 : 0 < t1) (ht2 : 0 < t2)
    (hne : t2 - t1 ≠ 0) :
    (t2 * (1 - th / t2 + th * ts / t2 ^ 2) - t1 * (1 - th / t1 + th * ts / t1 ^ 2)) / (t2 - t1) = 1 - th * ts / (t1 * t2) := by
  field_simp
  ring

end LatticeFieldAndNuclearFieldGradient
